import Mathlib

/-!
# Fermi-sphere terms in the high-density logarithm of the spin-polarised electron gas

At high density, the correlation energy per electron of a uniform electron gas has the leading term c₀ ln r_s, where r_s is the density parameter. Taking the Gell-Mann–Brueckner ring sum as the premise, c₀ = 3[Φ(p,p) + Φ(m,m) + 2Φ(p,m)]/(8π²) in Hartree atomic units. Here p = ∛(1+ζ) and m = ∛(1−ζ) are the majority and minority Fermi radii in units of k_F = ∛(3π²n), for density n and spin polarisation ζ.

Φ(a,b) is the integral of st/(s+t) over 0 ≤ s ≤ a and 0 ≤ t ≤ b. The theorems start from its closed form,

Φ(a,b) = [ab(a+b) − a³ ln(1+b/a) − b³ ln(1+a/b)]/3.

In them, a and b are positive Fermi radii in units of k_F, each standing for p or m, and log is the natural logarithm.
-/

open Real

namespace FermiSphereTermsInTheHigh

/-- For positive Fermi radii a and b, the derivative of the closed form of Φ(a,b) with respect to a, at fixed b, is a[b − a ln(1 + b/a)]. -/
theorem deriv_closed_form_wrt_first_fermi_radius (a b : ℝ) (ha : 0 < a) (hb : 0 < b) :
    deriv (fun a ↦ (a * b * (a + b) - a ^ 3 * log (1 + b / a) - b ^ 3 * log (1 + a / b)) / 3) a = a * (b - a * log (1 + b / a)) := by
  have hder : HasDerivAt (fun a ↦ (a * b * (a + b) - a ^ 3 * log (1 + b / a) - b ^ 3 * log (1 + a / b)) / 3) _ a :=
    (((((hasDerivAt_id' _).mul_const b).fun_mul ((hasDerivAt_id' _).add_const b)).fun_sub (((hasDerivAt_id' _).fun_pow 3).fun_mul ((((hasDerivAt_const _ b).fun_div (hasDerivAt_id' _) (by positivity)).const_add 1).log (by positivity)))).fun_sub (((((hasDerivAt_id' _).div_const b).const_add 1).log (by positivity)).const_mul (b ^ 3))).div_const 3
  rw [hder.deriv]
  field_simp
  ring

/-- When both Fermi radii equal a > 0, as in an equal-spin term, the closed form of Φ reduces to (2/3)(1 − ln 2)a³. -/
theorem equal_spin_term_proportional_to_fermi_radius_cubed (a : ℝ) (ha : 0 < a) :
    (a * a * (a + a) - a ^ 3 * log (1 + a / a) - a ^ 3 * log (1 + a / a)) / 3 = 2 * (1 - log 2) * a ^ 3 / 3 := by
  field_simp
  ring

end FermiSphereTermsInTheHigh
